import Mathlib

/-!
# Electron exchange of a redox couple with the two bands of a semiconductor

A dissolved one-electron couple Ox/Red exchanges electrons with the conduction and valence bands of a semiconductor. The solvation energies are harmonic in one coordinate q, with q = 0 at the equilibrium of Ox and q = 1 at that of Red, and l is the reorganisation energy of both. The redox level at equal concentrations lies A below the conduction-band edge and B above the valence-band edge, so A + B is the gap. The thermal energy is t = kT, and Ncs and Nvs are the effective densities of states of the conduction and valence bands. The electron levels of Ox and Red are Gaussian distributions centred l above and l below the redox level, evaluated at the band edges. The exchange ratio assumes Boltzmann statistics for the carriers, equal concentrations of Ox and Red and equal couplings to both bands.
-/

open Real

namespace ElectronExchangeOfARedoxCouple

/-- At the same coordinate q, the harmonic solvation energy of Red minus that of Ox is l(1 − 2q), which is linear in q. -/
theorem solvation_energy_difference_linear_in_coordinate (q l : ℝ) (hl : 0 < l) :
    l * (q - 1) ^ 2 - l * q ^ 2 = l * (1 - 2 * q) := by
  ring

/-- The carrier and ionic terms of the logarithmic ratio of conduction-band to valence-band exchange add up to log(Ncs/Nvs) − (A − B)(A + B + 2l)/(4lt). -/
theorem log_exchange_ratio_from_carrier_and_ionic_terms (l t A B Ncs Nvs : ℝ) (hl : 0 < l) (ht : 0 < t) (hA : 0 < A) (hB : 0 < B)
    (hNcs : 0 < Ncs) (hNvs : 0 < Nvs) :
    log (Ncs / Nvs) - A / t - (A - l) ^ 2 / (4 * l * t) + B / t + (l - B) ^ 2 / (4 * l * t) = log (Ncs / Nvs) - (A - B) * (A + B + 2 * l) / (4 * l * t) := by
  field_simp
  ring

/-- The squared distance of the conduction-band edge from the centre of the Ox distribution, minus that of the valence-band edge from the centre of the Red distribution, equals A − B times the gap less 2l. -/
theorem ionic_square_difference_factors_with_gap_minus_two_l (l A B : ℝ) (hl : 0 < l) (hA : 0 < A) (hB : 0 < B) :
    (A - l) ^ 2 - (B - l) ^ 2 = (A - B) * (A + B - 2 * l) := by
  ring

/-- The squared distance of the conduction-band edge from the centre of the Ox distribution, minus that of the valence-band edge from the same centre, equals minus the gap times 2l − A + B. -/
theorem ox_square_difference_at_band_edges_factors_with_gap (l A B : ℝ) (hl : 0 < l) (hA : 0 < A) (hB : 0 < B) :
    (A - l) ^ 2 - (B + l) ^ 2 = (-(A + B)) * (2 * l - A + B) := by
  ring

end ElectronExchangeOfARedoxCouple
